import Mathlib

/-!
# Energy scales in the free-electron model of linear polyenes

In the free-electron model of a polyene, an even number Ns of carbon atoms supplies Ns non-interacting π electrons of mass ms. They occupy a one-dimensional box of length L = (Ns + 1)·ds, where ds is the mean bond length. hb is ħ, and h = 2π·hb. The flat box has levels n²h²/(8·ms·L²), each holding two electrons, so the gap between the highest occupied level n = Ns/2 and the lowest empty level n = Ns/2 + 1 is ΔE₀ = h²/(8·ms·ds²·(Ns + 1)).

Bond alternation is represented by a sinusoidal potential of period 2·ds. The two-wave approximation writes an orbital as sin kx and cos kx, with k = π/(2·ds), times slowly varying envelopes. E_c = hb²k²/(2·ms) is the kinetic energy at k, and g = hb²k/ms multiplies the envelope derivatives in the envelope equations. The theorems treat Ns, ms, hb and ds as positive reals.
-/

open Real

namespace EnergyScalesInTheFreeElectron

/-- The squares of the quantum numbers of the lowest empty level, Ns/2 + 1, and the highest occupied level, Ns/2, differ by Ns + 1. -/
theorem frontier_quantum_numbers_squared_difference (Ns : ℝ) (hNs : 0 < Ns) :
    (Ns / 2 + 1) ^ 2 - (Ns / 2) ^ 2 = Ns + 1 := by
  ring

/-- Eight times the kinetic energy E_c at wave number k = π/(2·ds) equals 2(Ns + 1) times the flat-box gap ΔE₀. -/
theorem eight_times_kinetic_energy_in_terms_of_flat_box_gap (ms hb ds Ns : ℝ) (hms : 0 < ms) (hhb : 0 < hb) (hds : 0 < ds) (hNs : 0 < Ns) :
    8 * hb ^ 2 * (π / (2 * ds)) ^ 2 / (2 * ms) = 2 * (Ns + 1) * (2 * π * hb) ^ 2 / (8 * ms * ds ^ 2 * (Ns + 1)) := by
  field_simp
  ring

/-- The coefficient g = hb²k/ms, with k = π/(2·ds), divided by the box length L = (Ns + 1)·ds equals the flat-box gap ΔE₀ divided by π. -/
theorem envelope_coefficient_over_box_length_eq_flat_box_gap_over_pi (ms hb ds Ns : ℝ) (hms : 0 < ms) (hhb : 0 < hb) (hds : 0 < ds) (hNs : 0 < Ns) :
    hb ^ 2 * (π / (2 * ds)) / ms / ((Ns + 1) * ds) = (2 * π * hb) ^ 2 / (8 * ms * ds ^ 2 * (Ns + 1)) / π := by
  field_simp
  ring

end EnergyScalesInTheFreeElectron
